import Mathlib

/-!
# Spinodal and density-maximum line of a stretched liquid

A stretched liquid has pressure P(T,V), with V the volume per unit mass. On the spinodal ∂P/∂V = 0; on the density-maximum line ∂P/∂T = 0 and ∂²P/∂T² > 0.

Near their meeting point, at pressure Pₘ, to second order P − Pₘ = a·t²/2 + b·t·v + cc·v²/2. Here t and v are the temperature and volume offsets, and a=∂²P/∂T², b=∂²P/∂T∂V, cc=∂²P/∂V² at that point.

Two model liquids have P = −B·x + C·x²/2 + A·(t²/2 − t·m(x)), where x=V/V*−1 and now t=T−T*; V* is the volume at the reference temperature T* and zero pressure. Model A has m(x)=g·x, and xs1 is its spinodal value of x. Model B has m(x)=g·x−r·x²/2 and the density-maximum line t=m(x). The constants a, cc, A, B, C, g, r are positive.
-/

open Real

namespace SpinodalAndDensityMaximumLineOf

/-- For t > 0, on the spinodal v = −b·t/cc, the second-order pressure offset P − Pₘ equals (a − b²/cc)·t²/2. -/
theorem second_order_pressure_on_spinodal (a cc t b : ℝ) (ha : 0 < a) (hcc : 0 < cc) (ht : 0 < t) :
    a * t ^ 2 / 2 + b * t * ((-b) * t / cc) + cc * ((-b) * t / cc) ^ 2 / 2 = (a - b ^ 2 / cc) * t ^ 2 / 2 := by
  field_simp
  ring

/-- For t > 0 and b ≠ 0, on the density-maximum line v = −a·t/b, the second-order pressure offset P − Pₘ equals a·(a·cc − b²)·t²/(2b²). -/
theorem second_order_pressure_on_density_maximum_line (a cc t b : ℝ) (ha : 0 < a) (hcc : 0 < cc) (ht : 0 < t) (hne : b ≠ 0)
    (hne1 : 2 * b ^ 2 ≠ 0) :
    a * t ^ 2 / 2 + b * t * ((-a) * t / b) + cc * ((-a) * t / b) ^ 2 / 2 = a * (a * cc - b ^ 2) * t ^ 2 / (2 * b ^ 2) := by
  field_simp
  ring

/-- For t > 0 and b ≠ 0, the derivative of the second-order pressure with respect to volume at fixed temperature equals (b² − a·cc)·t/b on the density-maximum line v = −a·t/b. -/
theorem pressure_volume_derivative_on_density_maximum_line (a cc t b : ℝ) (ha : 0 < a) (hcc : 0 < cc) (ht : 0 < t) (hne : b ≠ 0) :
    deriv (fun v ↦ a * t ^ 2 / 2 + b * t * v + cc * v ^ 2 / 2) ((-a) * t / b) = (b ^ 2 - a * cc) * t / b := by
  have hder : HasDerivAt (fun v ↦ a * t ^ 2 / 2 + b * t * v + cc * v ^ 2 / 2) _ ((-a) * t / b) :=
    (((hasDerivAt_id' _).const_mul (b * t)).const_add (a * t ^ 2 / 2)).fun_add ((((hasDerivAt_id' _).fun_pow 2).const_mul cc).div_const 2)
  rw [hder.deriv]
  grind

/-- In model A, for t > 0, the derivative of the pressure with respect to x at fixed temperature vanishes at xs1 = (B + A·g·t)/C. -/
theorem model_a_isotherm_stationary_at_spinodal (A B C g t xs1 : ℝ) (hA : 0 < A) (hB : 0 < B) (hC : 0 < C) (hg : 0 < g) (ht : 0 < t)
    (exs1 : xs1 = (B + A * g * t) / C) :
    deriv (fun x ↦ (-B) * x + C * x ^ 2 / 2 + A * (t ^ 2 / 2 - g * t * x)) xs1 = 0 := by
  subst exs1
  have hder : HasDerivAt (fun x ↦ (-B) * x + C * x ^ 2 / 2 + A * (t ^ 2 / 2 - g * t * x)) _ ((B + A * g * t) / C) :=
    (((hasDerivAt_id' _).const_mul (-B)).fun_add ((((hasDerivAt_id' _).fun_pow 2).const_mul C).div_const 2)).fun_add ((((hasDerivAt_id' _).const_mul (g * t)).const_sub (t ^ 2 / 2)).const_mul A)
  rw [hder.deriv]
  grind

/-- In model A, for t > 0 and C ≠ A·g², the pressure at the spinodal xs1 = (B + A·g·t)/C equals −B²/(2(C − A·g²)) + (A/2)·(1 − A·g²/C)·(t − g·B/(C − A·g²))². -/
theorem model_a_spinodal_pressure_completed_square (A B C g t xs1 : ℝ) (hA : 0 < A) (hB : 0 < B) (hC : 0 < C) (hg : 0 < g) (ht : 0 < t)
    (hne : 2 * (C - A * g ^ 2) ≠ 0) (hne1 : C - A * g ^ 2 ≠ 0)
    (exs1 : xs1 = (B + A * g * t) / C) :
    (-B) * xs1 + C * xs1 ^ 2 / 2 + A * (t ^ 2 / 2 - g * t * xs1) = (-B ^ 2) / (2 * (C - A * g ^ 2)) + A / 2 * (1 - A * g ^ 2 / C) * (t - g * B / (C - A * g ^ 2)) ^ 2 := by
  subst exs1
  field_simp
  ring

/-- In model B, the pressure at x = g/r and t = g²/(2r), the turning point of the density-maximum line, equals −B·g/r + C·g²/(2r²) − A·g⁴/(8r²). -/
theorem model_b_pressure_at_turning_point (A B C g r : ℝ) (hA : 0 < A) (hB : 0 < B) (hC : 0 < C) (hg : 0 < g) (hr : 0 < r) :
    (-B) * (g / r) + C * (g / r) ^ 2 / 2 + A * ((g ^ 2 / (2 * r)) ^ 2 / 2 - g ^ 2 / (2 * r) * (g * (g / r) - r * (g / r) ^ 2 / 2)) = (-B) * g / r + C * g ^ 2 / (2 * r ^ 2) - A * g ^ 4 / (8 * r ^ 2) := by
  field_simp
  ring

end SpinodalAndDensityMaximumLineOf
